import Mathlib

/-!
# Bending moment and energy derivatives of a wafer bowed into a saddle

A wafer is an isotropic, weightless, free disc with radius R1, thickness h1, Young's modulus Y, Poisson ratio nu and flexural rigidity Dd = Y·h1³/[12(1 − nu²)]. Films of negligible stiffness exert forces per length +f1 along x and −f1 along y on its front surface (tension positive). In linear theory these produce curvatures ±k0, with k0 = 6(1 + nu)·f1/(Y·h1²).

Slopes are small and curvatures are assumed uniform. The deflection towards the front is w = (a·x² − b·y²)/2, so a is the curvature along x and b is minus the curvature along y. The mean bending plus stretching energy per area is

U = (Dd/2)[(a − k0)² + (k0 − b)² + 2·nu·(a − k0)(k0 − b)] + Y·h1·R1⁴·a²b²/384.

The terms 0 ^ 2 represent a twist set to zero. The squared critical curvature is kc2 = 16·h1²/[(1 − nu)·R1⁴].
-/

open Real

namespace BendingMomentAndEnergyDerivativesOf

/-- The bending moment per length Dd·(1 − nu)·k0 of a saddle with curvatures ±k0, where k0 = 6(1 + nu)·f1/(Y·h1²), equals the film's moment per length f1·h1/2. -/
theorem linear_curvature_balances_film_moment (Y h1 f1 nu Dd : ℝ) (hY : 0 < Y) (hh1 : 0 < h1) (hf1 : 0 < f1) (hnu : 0 < nu)
    (hne : 12 * (1 - nu ^ 2) ≠ 0) (eDd : Dd = Y * h1 ^ 3 / (12 * (1 - nu ^ 2))) :
    Dd * (1 - nu) * 6 * (1 + nu) * f1 / (Y * h1 ^ 2) = f1 * h1 / 2 := by
  subst eDd
  grind

/-- At zero twist and fixed b, the derivative of the energy per area U with respect to a, divided by the flexural rigidity, is a − nu·b + (1 + nu)·a·b²/kc2 − (1 − nu)·k0. -/
theorem energy_derivative_in_a (R1 Y h1 a b k0 nu Dd kc2 : ℝ) (hR1 : 0 < R1) (hY : 0 < Y) (hh1 : 0 < h1) (ha : 0 < a)
    (hb : 0 < b) (hk0 : 0 < k0) (hnu : 0 < nu) (hne : 12 * (1 - nu ^ 2) ≠ 0)
    (hne1 : (1 - nu) * R1 ^ 4 ≠ 0) (hne2 : Dd ≠ 0) (hne3 : kc2 ≠ 0)
    (eDd : Dd = Y * h1 ^ 3 / (12 * (1 - nu ^ 2)))
    (ekc2 : kc2 = 16 * h1 ^ 2 / ((1 - nu) * R1 ^ 4)) :
    deriv (fun a ↦ Y * h1 ^ 3 / (12 * (1 - nu ^ 2)) / 2 * ((a - k0) ^ 2 + (k0 - b) ^ 2 + 2 * nu * (a - k0) * (k0 - b)) + Y * h1 ^ 3 / (12 * (1 - nu ^ 2)) * (1 - nu) * 0 ^ 2 + Y * h1 * R1 ^ 4 * (a * b + 0 ^ 2) ^ 2 / 384) a / Dd = a - nu * b + (1 + nu) * a * b ^ 2 / kc2 - (1 - nu) * k0 := by
  subst ekc2 eDd
  have hder : HasDerivAt (fun a ↦ Y * h1 ^ 3 / (12 * (1 - nu ^ 2)) / 2 * ((a - k0) ^ 2 + (k0 - b) ^ 2 + 2 * nu * (a - k0) * (k0 - b)) + Y * h1 ^ 3 / (12 * (1 - nu ^ 2)) * (1 - nu) * 0 ^ 2 + Y * h1 * R1 ^ 4 * (a * b + 0 ^ 2) ^ 2 / 384) _ a :=
    (((((((hasDerivAt_id' _).sub_const k0).fun_pow 2).add_const ((k0 - b) ^ 2)).fun_add ((((hasDerivAt_id' _).sub_const k0).const_mul (2 * nu)).mul_const (k0 - b))).const_mul (Y * h1 ^ 3 / (12 * (1 - nu ^ 2)) / 2)).add_const (Y * h1 ^ 3 / (12 * (1 - nu ^ 2)) * (1 - nu) * 0 ^ 2)).fun_add ((((((hasDerivAt_id' _).mul_const b).add_const (0 ^ 2)).fun_pow 2).const_mul (Y * h1 * R1 ^ 4)).div_const 384)
  rw [hder.deriv]
  grind

/-- At zero twist and fixed a, the derivative of the energy per area U with respect to b, divided by the flexural rigidity, is b − nu·a + (1 + nu)·a²·b/kc2 − (1 − nu)·k0. -/
theorem energy_derivative_in_b (R1 Y h1 a b k0 nu Dd kc2 : ℝ) (hR1 : 0 < R1) (hY : 0 < Y) (hh1 : 0 < h1) (ha : 0 < a)
    (hb : 0 < b) (hk0 : 0 < k0) (hnu : 0 < nu) (hne : 12 * (1 - nu ^ 2) ≠ 0)
    (hne1 : (1 - nu) * R1 ^ 4 ≠ 0) (hne2 : Dd ≠ 0) (hne3 : kc2 ≠ 0)
    (eDd : Dd = Y * h1 ^ 3 / (12 * (1 - nu ^ 2)))
    (ekc2 : kc2 = 16 * h1 ^ 2 / ((1 - nu) * R1 ^ 4)) :
    deriv (fun b ↦ Y * h1 ^ 3 / (12 * (1 - nu ^ 2)) / 2 * ((a - k0) ^ 2 + (k0 - b) ^ 2 + 2 * nu * (a - k0) * (k0 - b)) + Y * h1 ^ 3 / (12 * (1 - nu ^ 2)) * (1 - nu) * 0 ^ 2 + Y * h1 * R1 ^ 4 * (a * b + 0 ^ 2) ^ 2 / 384) b / Dd = b - nu * a + (1 + nu) * a ^ 2 * b / kc2 - (1 - nu) * k0 := by
  subst ekc2 eDd
  have hder : HasDerivAt (fun b ↦ Y * h1 ^ 3 / (12 * (1 - nu ^ 2)) / 2 * ((a - k0) ^ 2 + (k0 - b) ^ 2 + 2 * nu * (a - k0) * (k0 - b)) + Y * h1 ^ 3 / (12 * (1 - nu ^ 2)) * (1 - nu) * 0 ^ 2 + Y * h1 * R1 ^ 4 * (a * b + 0 ^ 2) ^ 2 / 384) _ b :=
    (((((((hasDerivAt_id' _).const_sub k0).fun_pow 2).const_add ((a - k0) ^ 2)).fun_add (((hasDerivAt_id' _).const_sub k0).const_mul (2 * nu * (a - k0)))).const_mul (Y * h1 ^ 3 / (12 * (1 - nu ^ 2)) / 2)).add_const (Y * h1 ^ 3 / (12 * (1 - nu ^ 2)) * (1 - nu) * 0 ^ 2)).fun_add ((((((hasDerivAt_id' _).const_mul a).add_const (0 ^ 2)).fun_pow 2).const_mul (Y * h1 * R1 ^ 4)).div_const 384)
  rw [hder.deriv]
  grind

end BendingMomentAndEnergyDerivativesOf
